import Mathlib

/-!
# Generation-recombination noise in an n-type semiconductor with one donor level

A semiconductor bar has one donor level and no acceptors, and holes are neglected. A donor binds at most one electron, in either of two spin states. With Boltzmann statistics the density of free electrons is nc·exp(−q1), and the ratio of neutral to ionised donors is 2·exp(q2 − q1). Here nc is the effective density of states of the conduction band, q1 the conduction band edge minus the Fermi level, and q2 the ionisation energy of the donor, both divided by kT.

The bar holds D donors and x free electrons, with x = x0 at equilibrium. Recombination has the total rate b·x², where b is the capture coefficient divided by the volume. Generation has the total rate e·(D − x), where balance at x0 fixes e = b·x0²/(D − x0). For small fluctuations, the variance of x is taken as the equilibrium recombination rate divided by the relaxation rate.
-/

open Real

namespace GenerationRecombinationNoiseInAnN

/-- The density of free electrons divided by the ratio of neutral to ionised donors equals (nc/2)·exp(−q2), which does not depend on the Fermi level. -/
theorem free_electron_density_div_neutral_to_ionised_ratio (q1 q2 nc : ℝ) (hq1 : 0 < q1) (hq2 : 0 < q2) (hnc : 0 < nc) :
    nc * exp (-q1) / (2 * exp (q2 - q1)) = nc / 2 * exp (-q2) := by
  simp only [Real.exp_add, Real.exp_sub, Real.exp_neg]
  field_simp

/-- The derivative of recombination rate minus generation rate with respect to the number of free electrons, taken at equilibrium, is b·x0·(2D − x0)/(D − x0). This is the relaxation rate of a small deviation from equilibrium. -/
theorem relaxation_rate_at_equilibrium (x0 D b : ℝ) (hx0 : 0 < x0) (hD : 0 < D) (hb : 0 < b) (hne : D - x0 ≠ 0) :
    deriv (fun x ↦ b * x ^ 2 - b * x0 ^ 2 / (D - x0) * (D - x)) x0 = b * x0 * (2 * D - x0) / (D - x0) := by
  have hder : HasDerivAt (fun x ↦ b * x ^ 2 - b * x0 ^ 2 / (D - x0) * (D - x)) _ x0 :=
    (((hasDerivAt_id' _).fun_pow 2).const_mul b).fun_sub (((hasDerivAt_id' _).const_sub D).const_mul (b * x0 ^ 2 / (D - x0)))
  rw [hder.deriv]
  field_simp
  ring

/-- The equilibrium recombination rate divided by the relaxation rate, which gives the variance of the number of free electrons, equals x0·(D − x0)/(2D − x0). -/
theorem electron_number_variance_from_rates (x0 D b : ℝ) (hx0 : 0 < x0) (hD : 0 < D) (hb : 0 < b)
    (hne : deriv (fun x ↦ b * x ^ 2 - b * x0 ^ 2 / (D - x0) * (D - x)) x0 ≠ 0)
    (hne1 : D - x0 ≠ 0) (hne2 : 2 * D - x0 ≠ 0) :
    b * x0 ^ 2 / deriv (fun x ↦ b * x ^ 2 - b * x0 ^ 2 / (D - x0) * (D - x)) x0 = x0 * (D - x0) / (2 * D - x0) := by
  have hder : HasDerivAt (fun x ↦ b * x ^ 2 - b * x0 ^ 2 / (D - x0) * (D - x)) _ x0 :=
    (((hasDerivAt_id' _).fun_pow 2).const_mul b).fun_sub (((hasDerivAt_id' _).const_sub D).const_mul (b * x0 ^ 2 / (D - x0)))
  rw [hder.deriv]
  grind

end GenerationRecombinationNoiseInAnN
